import Mathlib

/-!
# Hairpin resonator with a sheath: the correct and a wrong formula for the plasma frequency

A hairpin resonator (two parallel wires of radius a and centre spacing D, shorted at one end) sits in a uniform, cold, collisionless, unmagnetised plasma. Each wire carries an electron-free sheath of radius b ≪ D; the mode is quasi-TEM. Y is the vacuum resonance frequency f₀, X the resonance frequency fᵣ in plasma, x = fᵣ², sg the sheath parameter s = ln(b/a)/ln(D/a), and P the squared plasma frequency fₚ², proportional to the electron density.

The resonance condition is fᵣ² = f₀²[s + (1−s)/ε], where the plasma's relative permittivity at frequency f is ε = 1 − fₚ²/f². Taking f = fᵣ gives the correct formula fₚ² = fᵣ²(fᵣ²−f₀²)/(fᵣ²−s·f₀²). Mistakenly taking f = f₀ gives the wrong formula f_w² = f₀²(fᵣ²−f₀²)/(fᵣ²−s·f₀²), where f_w is the wrongly inferred plasma frequency.
-/

open Real

namespace HairpinResonatorWithASheathThe

/-- Inserting the permittivity ε = (1 − s)f₀²/(fᵣ² − s f₀²) into f₀²[s + (1 − s)/ε] gives fᵣ². -/
theorem inferred_permittivity_satisfies_resonance_condition (X Y sg : ℝ) (hX : 0 < X) (hY : 0 < Y) (hsg : 0 < sg)
    (hne : (1 - sg) * Y ^ 2 / (X ^ 2 - sg * Y ^ 2) ≠ 0) (hne1 : X ^ 2 - sg * Y ^ 2 ≠ 0) :
    Y ^ 2 * (sg + (1 - sg) / ((1 - sg) * Y ^ 2 / (X ^ 2 - sg * Y ^ 2))) = X ^ 2 := by
  grind

/-- The derivative of the wrong value f_w² with respect to x = fᵣ², at fixed f₀ and s, is (1 − s)f₀⁴/(x − s f₀²)². -/
theorem wrong_formula_derivative_in_squared_resonance_frequency (Y x sg : ℝ) (hY : 0 < Y) (hx : 0 < x) (hsg : 0 < sg) (hne : x - sg * Y ^ 2 ≠ 0)
    (hne1 : (x - sg * Y ^ 2) ^ 2 ≠ 0) :
    deriv (fun x ↦ Y ^ 2 * (x - Y ^ 2) / (x - sg * Y ^ 2)) x = (1 - sg) * Y ^ 4 / (x - sg * Y ^ 2) ^ 2 := by
  have hder : HasDerivAt (fun x ↦ Y ^ 2 * (x - Y ^ 2) / (x - sg * Y ^ 2)) _ x :=
    (((hasDerivAt_id' _).sub_const (Y ^ 2)).const_mul (Y ^ 2)).fun_div ((hasDerivAt_id' _).sub_const (sg * Y ^ 2)) hne
  rw [hder.deriv]
  ring

/-- Without a sheath (s = 0), the wrong value f_w² = f₀²(fᵣ² − f₀²)/fᵣ² satisfies fᵣ² = f₀²/(1 − f_w²/f₀²). -/
theorem wrong_formula_without_sheath_solved_for_resonance (X Y : ℝ) (hX : 0 < X) (hY : 0 < Y)
    (hne : 1 - Y ^ 2 * (X ^ 2 - Y ^ 2) / X ^ 2 / Y ^ 2 ≠ 0) :
    Y ^ 2 / (1 - Y ^ 2 * (X ^ 2 - Y ^ 2) / X ^ 2 / Y ^ 2) = X ^ 2 := by
  field_simp
  ring

/-- For s = 0 and the reading fᵣ = √2·f₀, the wrong formula gives f_w² = f₀²/2. -/
theorem wrong_formula_without_sheath_gives_half_at_sqrt_two (Y : ℝ) (hY : 0 < Y) (hne : (√2 * Y) ^ 2 - 0 * Y ^ 2 ≠ 0) :
    Y ^ 2 * ((√2 * Y) ^ 2 - Y ^ 2) / ((√2 * Y) ^ 2 - 0 * Y ^ 2) = Y ^ 2 / 2 := by
  field_simp
  rw [Real.sq_sqrt (by positivity)]
  ring

/-- For s = 0 the correct formula reduces to fₚ² = fᵣ² − f₀². -/
theorem correct_formula_without_sheath_is_difference_of_squares (X Y : ℝ) (hX : 0 < X) (hY : 0 < Y) (hne : X ^ 2 - 0 * Y ^ 2 ≠ 0) :
    X ^ 2 * (X ^ 2 - Y ^ 2) / (X ^ 2 - 0 * Y ^ 2) = X ^ 2 - Y ^ 2 := by
  field_simp
  ring

/-- With fₚ² given by the correct formula, x = fᵣ² is a root of G(x) = x² − (f₀² + fₚ²)x + s f₀²fₚ². The equation is written with 1 added to both sides. -/
theorem squared_resonance_frequency_solves_quadratic (Y x sg : ℝ) (hY : 0 < Y) (hx : 0 < x) (hsg : 0 < sg) (hne : x - sg * Y ^ 2 ≠ 0) :
    x ^ 2 - (Y ^ 2 + x * (x - Y ^ 2) / (x - sg * Y ^ 2)) * x + sg * Y ^ 2 * (x * (x - Y ^ 2) / (x - sg * Y ^ 2)) + 1 = 1 := by
  grind

/-- At x = f₀², the quadratic G(x) = x² − (f₀² + fₚ²)x + s f₀²fₚ² takes the value −(1 − s)f₀²fₚ². -/
theorem resonance_quadratic_at_squared_vacuum_frequency (Y P sg : ℝ) (hY : 0 < Y) (hP : 0 < P) (hsg : 0 < sg) :
    (Y ^ 2) ^ 2 - (Y ^ 2 + P) * Y ^ 2 + sg * Y ^ 2 * P = (-(1 - sg)) * Y ^ 2 * P := by
  ring

/-- At x = fₚ², the quadratic G(x) = x² − (f₀² + fₚ²)x + s f₀²fₚ² takes the value −(1 − s)f₀²fₚ². -/
theorem resonance_quadratic_at_squared_plasma_frequency (Y P sg : ℝ) (hY : 0 < Y) (hP : 0 < P) (hsg : 0 < sg) :
    P ^ 2 - (Y ^ 2 + P) * P + sg * Y ^ 2 * P = (-(1 - sg)) * Y ^ 2 * P := by
  ring

/-- At the reading fᵣ = f₀√(1 + s), the ratio f₀²/(fᵣ² − s f₀²) equals 1. This is the ratio of the density from the wrong formula to the density from the sheath-free formula fₚ² = fᵣ² − f₀². -/
theorem wrong_to_sheathless_density_ratio_is_one_at_crossing (Y sg : ℝ) (hY : 0 < Y) (hsg : 0 < sg) (hne : (Y * √(1 + sg)) ^ 2 - sg * Y ^ 2 ≠ 0) :
    Y ^ 2 / ((Y * √(1 + sg)) ^ 2 - sg * Y ^ 2) = 1 := by
  field_simp
  rw [Real.sq_sqrt (by positivity)]
  ring

end HairpinResonatorWithASheathThe
